import Mathlib

/-!
# Dipole moment and polarizability of an electron on a two-site defect

One electron occupies two orthonormal sites a distance L apart, with field-independent site energies −ep, +ep and hopping element −tt. In a static field with axial component f, the Hamiltonian is H₀ − p·f·σz, where H₀ = −ep·σz − tt·σx and p = eL/2; p, ep, tt are positive. The ground-state energy is −Wf, with Wf = √((ep+p·f)²+tt²); W0s is Wf at zero field, cs = ep/W0s (also written cc), and ss = tt/W0s. The ground state has unnormalized site amplitudes (uu, tt), axial dipole moment mS and H₀ expectation value H0S; these closed forms are taken as given. muS is the permanent dipole, alS the polarizability, x = p·f/W0s the reduced field. A trial state has amplitudes (cos(φ/2), sin(φ/2)), with φ = th − lam·sin(th)·x, where th is the zero-field mixing angle (cos th = cs) and lam scales the first-order response.
-/

open Real

namespace DipoleMomentAndPolarizabilityOfAn

/-- The polynomial −1 + 6cc² − 5cc⁴, which appears in the fourth-order term of the energy, factors as (1 − cc²)(5cc² − 1). -/
theorem quartic_energy_coefficient_factorization (cc : ℝ) (hcc : 0 < cc) :
    (1 - cc ^ 2) * (5 * cc ^ 2 - 1) = (-1) + 6 * cc ^ 2 - 5 * cc ^ 4 := by
  ring

/-- Minus the derivative of the ground-state energy with respect to f, at zero field, equals the permanent dipole muS = p·cs. -/
theorem neg_energy_slope_at_zero_field_eq_permanent_dipole (p ep tt W0s cs muS : ℝ) (hp : 0 < p) (hep : 0 < ep) (htt : 0 < tt)
    (eW0s : W0s = √(ep ^ 2 + tt ^ 2)) (ecs : cs = ep / W0s) (emuS : muS = p * cs) :
    deriv (fun f ↦ √((ep + p * f) ^ 2 + tt ^ 2)) 0 = muS := by
  subst emuS ecs eW0s
  have hder : HasDerivAt (fun f ↦ √((ep + p * f) ^ 2 + tt ^ 2)) _ 0 :=
    (((((hasDerivAt_id' _).const_mul p).const_add ep).fun_pow 2).add_const (tt ^ 2)).sqrt (by positivity)
  rw [hder.deriv]
  ring

/-- For site amplitudes (uu, tt) with uu = Wf + ep + p·f, p times the difference of the normalized site populations equals the dipole moment mS = p(ep + p·f)/Wf. -/
theorem dipole_from_site_amplitudes (p ep tt f Wf mS uu : ℝ) (hp : 0 < p) (hep : 0 < ep) (htt : 0 < tt) (hne : Wf ≠ 0)
    (hne1 : uu ^ 2 + tt ^ 2 ≠ 0) (eWf : Wf = √((ep + p * f) ^ 2 + tt ^ 2))
    (emS : mS = p * (ep + p * f) / Wf) (euu : uu = Wf + ep + p * f) :
    p * (uu ^ 2 - tt ^ 2) / (uu ^ 2 + tt ^ 2) = mS := by
  subst euu emS eWf
  grind

/-- The closed form of the ground-state dipole moment, evaluated at zero field, equals muS = p·cs. -/
theorem dipole_at_zero_field_eq_permanent_dipole (p ep tt W0s cs muS : ℝ) (hp : 0 < p) (hep : 0 < ep) (htt : 0 < tt)
    (hne : √((ep + p * 0) ^ 2 + tt ^ 2) ≠ 0) (eW0s : W0s = √(ep ^ 2 + tt ^ 2))
    (ecs : cs = ep / W0s) (emuS : muS = p * cs) :
    p * (ep + p * 0) / √((ep + p * 0) ^ 2 + tt ^ 2) = muS := by
  subst emuS ecs eW0s
  ring

/-- The derivative of the ground-state dipole moment with respect to f, at zero field, equals the polarizability alS = p²·ss²/W0s. -/
theorem dipole_slope_at_zero_field_eq_polarizability (p ep tt W0s ss alS : ℝ) (hp : 0 < p) (hep : 0 < ep) (htt : 0 < tt)
    (hne : √((ep + p * 0) ^ 2 + tt ^ 2) ≠ 0) (eW0s : W0s = √(ep ^ 2 + tt ^ 2))
    (ess : ss = tt / W0s) (ealS : alS = p ^ 2 * ss ^ 2 / W0s) :
    deriv (fun f ↦ p * (ep + p * f) / √((ep + p * f) ^ 2 + tt ^ 2)) 0 = alS := by
  subst ealS ess eW0s
  have hder : HasDerivAt (fun f ↦ p * (ep + p * f) / √((ep + p * f) ^ 2 + tt ^ 2)) _ 0 :=
    ((((hasDerivAt_id' _).const_mul p).const_add ep).const_mul p).fun_div ((((((hasDerivAt_id' _).const_mul p).const_add ep).fun_pow 2).add_const (tt ^ 2)).sqrt (by positivity)) (by positivity)
  rw [hder.deriv]
  field_simp
  rw [Real.sq_sqrt (by positivity)]
  ring

/-- At every real field f, minus the derivative of the ground-state energy with respect to f equals the dipole moment mS. This is the Hellmann–Feynman relation for the closed forms of the two-site model. -/
theorem neg_energy_slope_eq_dipole (p ep tt f Wf mS : ℝ) (hp : 0 < p) (hep : 0 < ep) (htt : 0 < tt) (hne : Wf ≠ 0)
    (eWf : Wf = √((ep + p * f) ^ 2 + tt ^ 2)) (emS : mS = p * (ep + p * f) / Wf) :
    deriv (fun f ↦ √((ep + p * f) ^ 2 + tt ^ 2)) f = mS := by
  subst emS eWf
  have hder : HasDerivAt (fun f ↦ √((ep + p * f) ^ 2 + tt ^ 2)) _ f :=
    (((((hasDerivAt_id' _).const_mul p).const_add ep).fun_pow 2).add_const (tt ^ 2)).sqrt (by positivity)
  rw [hder.deriv]
  ring

/-- The closed form H0S of the ground-state expectation value of H₀ equals the energy −Wf plus f·mS. -/
theorem h0_expectation_eq_energy_add_field_mul_dipole (p ep tt f Wf H0S mS : ℝ) (hp : 0 < p) (hep : 0 < ep) (htt : 0 < tt) (hne : Wf ≠ 0)
    (eWf : Wf = √((ep + p * f) ^ 2 + tt ^ 2))
    (eH0S : H0S = (-(ep * (ep + p * f) + tt ^ 2)) / Wf) (emS : mS = p * (ep + p * f) / Wf) :
    H0S = (-Wf) + f * mS := by
  subst emS eH0S eWf
  field_simp
  rw [Real.sq_sqrt (by positivity)]
  ring

/-- The closed form of the ground-state expectation value of H₀ has zero derivative with respect to f at zero field. -/
theorem h0_expectation_stationary_at_zero_field (p ep tt : ℝ) (hp : 0 < p) (hep : 0 < ep) (htt : 0 < tt)
    (hne : √((ep + p * 0) ^ 2 + tt ^ 2) ≠ 0) :
    deriv (fun f ↦ (-(ep * (ep + p * f) + tt ^ 2)) / √((ep + p * f) ^ 2 + tt ^ 2)) 0 = 0 := by
  have hder : HasDerivAt (fun f ↦ (-(ep * (ep + p * f) + tt ^ 2)) / √((ep + p * f) ^ 2 + tt ^ 2)) _ 0 :=
    (((((hasDerivAt_id' _).const_mul p).const_add ep).const_mul ep).add_const (tt ^ 2)).fun_neg.fun_div ((((((hasDerivAt_id' _).const_mul p).const_add ep).fun_pow 2).add_const (tt ^ 2)).sqrt (by positivity)) (by positivity)
  rw [hder.deriv]
  field_simp
  rw [Real.sq_sqrt (by positivity)]
  ring

/-- The factor 5cs² − 1, which appears in the second hyperpolarizability, equals (4ep² − tt²)/W0s². -/
theorem second_hyperpolarizability_factor_eq (ep tt W0s cs : ℝ) (hep : 0 < ep) (htt : 0 < tt) (eW0s : W0s = √(ep ^ 2 + tt ^ 2))
    (ecs : cs = ep / W0s) :
    5 * cs ^ 2 - 1 = (4 * ep ^ 2 - tt ^ 2) / W0s ^ 2 := by
  subst ecs eW0s
  field_simp
  rw [Real.sq_sqrt (by positivity)]
  ring

/-- For positive lam and th, the trial state's dipole moment in units of p, cos(th − lam·sin(th)·x), has derivative lam·sin²(th) with respect to x at x = 0. -/
theorem trial_state_dipole_slope_at_zero_field (lam th : ℝ) (hlam : 0 < lam) (hth : 0 < th) :
    deriv (fun x ↦ cos (th - lam * sin th * x)) 0 = lam * (sin th) ^ 2 := by
  have hder : HasDerivAt (fun x ↦ cos (th - lam * sin th * x)) _ 0 :=
    (((hasDerivAt_id' _).const_mul (lam * sin th)).const_sub th).cos
  rw [hder.deriv]
  ring

end DipoleMomentAndPolarizabilityOfAn
